import Mathlib

/-!
# Pair creation in a constant electric field: worldline action and field sensitivity of the rate

Pairs of charge e are created in a weak constant electric field E (ħ = c = 1, one charged loop). The scalar rate is proportional to exp(−S), with S the stationary Euclidean action of a circular worldline of radius r. Here f = eE, al is the fine-structure constant and ms the renormalised mass. Photon exchange across the circle, with cutoff length ep, is taken to contribute π·al·r/ep − π·al for small ep/r. Absorbing the divergent term into the mass gives S = 2π·r·ms − π·r²·f − π·al.

With the one-loop prefactor, the rate is taken proportional to f²·exp(b0 − k/f). Here k = eE₀ = π·ms², so k/f = E₀/E, and b0 = δ + ln g is field-independent, with δ the radiative correction to the exponent and g the spin factor (1 for scalars, 2 for spinors).
-/

open Real

namespace PairCreationInAConstantElectric

/-- The circumference 2π·r times the mass shift al/(2·ep) equals the divergent photon-exchange term π·al/(ep/r). -/
theorem divergent_photon_term_eq_circumference_mul_mass_shift (r al ep : ℝ) (hr : 0 < r) (hal : 0 < al) (hep : 0 < ep) :
    2 * π * r * al / (2 * ep) = al * π / (ep / r) := by
  field_simp

/-- The derivative of the circular worldline's action with respect to its radius vanishes at r = ms/f. -/
theorem action_stationary_at_radius_mass_div_force (ms f al : ℝ) (hms : 0 < ms) (hf : 0 < f) (hal : 0 < al) :
    deriv (fun r ↦ 2 * π * r * ms - π * r ^ 2 * f - π * al) (ms / f) = 0 := by
  have hder : HasDerivAt (fun r ↦ 2 * π * r * ms - π * r ^ 2 * f - π * al) _ (ms / f) :=
    ((((hasDerivAt_id' _).const_mul (2 * π)).mul_const ms).fun_sub ((((hasDerivAt_id' _).fun_pow 2).const_mul π).mul_const f)).sub_const (π * al)
  rw [hder.deriv]
  grind

/-- At the radius r = ms/f, the action equals π·ms²/f − π·al. -/
theorem action_value_at_stationary_radius (ms f al : ℝ) (hms : 0 < ms) (hf : 0 < f) (hal : 0 < al) :
    2 * π * (ms / f) * ms - π * (ms / f) ^ 2 * f - π * al = π * ms ^ 2 / f - π * al := by
  field_simp
  ring

/-- With the shifted mass ms − al·f/(2·ms), the expression π·(shifted mass)²/f has derivative −π with respect to al at al = 0. -/
theorem shifted_mass_action_slope_in_coupling_eq_neg_pi (ms f : ℝ) (hms : 0 < ms) (hf : 0 < f) :
    deriv (fun al ↦ π * (ms - al * f / (2 * ms)) ^ 2 / f) 0 = -π := by
  have hder : HasDerivAt (fun al ↦ π * (ms - al * f / (2 * ms)) ^ 2 / f) _ 0 :=
    ((((((hasDerivAt_id' _).mul_const f).div_const (2 * ms)).const_sub ms).fun_pow 2).const_mul π).div_const f
  rw [hder.deriv]
  grind

/-- For a rate proportional to f²·exp(b0 − k/f), f times the derivative of the rate's logarithm with respect to f equals 2 + k/f, that is, 2 + E₀/E. -/
theorem logarithmic_field_sensitivity_of_rate (f k b0 : ℝ) (hf : 0 < f) (hk : 0 < k) (hb0 : 0 < b0) :
    f * deriv (fun f ↦ log (f ^ 2 * exp (b0 - k / f))) f = 2 + k / f := by
  have hder : HasDerivAt (fun f ↦ log (f ^ 2 * exp (b0 - k / f))) _ f :=
    (((hasDerivAt_id' _).fun_pow 2).fun_mul (((hasDerivAt_const _ k).fun_div (hasDerivAt_id' _) (by positivity)).const_sub b0).exp).log (by positivity)
  rw [hder.deriv]
  field_simp
  ring

end PairCreationInAConstantElectric
